import Mathlib

/-!
# Stored charge, transit time and the Mott–Gurney current

Electrons are injected at the cathode of a planar film and drift to the anode in a steady state. They are the only charge in the film, their mobility is constant, the permittivity is uniform, diffusion is neglected, and the electric field vanishes at the cathode.

The film has thickness ell, absolute permittivity ep and electron mobility mu, and vol is the voltage across it. Jf is the magnitude of the current density, given by the Mott–Gurney law Jf = 9·ep·mu·vol²/(8·ell³). Qf = 3·ep·vol/(2·ell) is the magnitude of the electron charge stored in the film per unit area. tf = 4·ell²/(3·mu·vol) is the transit time of an electron from cathode to anode.
-/

open Real

namespace StoredChargeTransitTimeAndThe

/-- The stored electron charge per unit area divided by the transit time equals the Mott–Gurney current density. -/
theorem stored_charge_div_transit_time_eq_current_density (ell vol ep mu Jf Qf tf : ℝ) (hell : 0 < ell) (hvol : 0 < vol) (hep : 0 < ep)
    (hmu : 0 < mu) (eJf : Jf = 9 * ep * mu * vol ^ 2 / (8 * ell ^ 3))
    (eQf : Qf = 3 * ep * vol / (2 * ell)) (etf : tf = 4 * ell ^ 2 / (3 * mu * vol)) :
    Qf / tf = Jf := by
  subst etf eQf eJf
  field_simp
  ring

/-- The Mott–Gurney current density equals twice the permittivity times the film thickness, divided by the mobility times the square of the transit time. -/
theorem current_density_from_transit_time (ell vol ep mu Jf tf : ℝ) (hell : 0 < ell) (hvol : 0 < vol) (hep : 0 < ep) (hmu : 0 < mu)
    (eJf : Jf = 9 * ep * mu * vol ^ 2 / (8 * ell ^ 3))
    (etf : tf = 4 * ell ^ 2 / (3 * mu * vol)) :
    2 * ep * ell / (mu * tf ^ 2) = Jf := by
  subst etf eJf
  field_simp
  ring

end StoredChargeTransitTimeAndThe
